import Mathlib

/-!
# Classical inversion layer: surface field, density profile and trapezoidal error estimate

A semiconductor of constant permittivity ε fills x ≥ 0. Equilibrium Boltzmann electrons are its only space charge; density and field vanish at infinite depth. Here th is the thermal energy k_BT, qs the elementary charge, ns the surface electron density and ls = √(2ε·th/(qs²·ns)) the layer's characteristic length. The solution of Poisson's equation is taken as given: density n(x) = ns/(1 + x/ls)², potential −2(th/qs)·log(1 + x/ls) relative to the surface, and sheet density ns·ls.

On a fine grid of spacing hs, the trapezoidal rule overestimates the sheet density by approximately −(hs²/12)·n′(0). Bounding the error uses the partial-fraction terms 2y²/(y² + A) of y·coth y − 1, where y is a dimensionless integration variable and A = m²π², m = 1, 2, …. Ls is a grid node's depth; where Ls appears, x is measured from that node.
-/

open Real

namespace ClassicalInversionLayerSurfaceFieldDensity

/-- The surface field, minus the depth derivative of the potential −2(th/qs)·log(1 + x/ls) at x = 0, equals 2·th/(qs·ls). -/
theorem surface_field_from_potential (ls th qs : ℝ) (hls : 0 < ls) (hth : 0 < th) (hqs : 0 < qs) :
    -deriv (fun x ↦ (-2) * th / qs * log (1 + x / ls)) 0 = 2 * th / (qs * ls) := by
  have hder : HasDerivAt (fun x ↦ (-2) * th / qs * log (1 + x / ls)) _ 0 :=
    ((((hasDerivAt_id' _).div_const ls).const_add 1).log (by positivity)).const_mul ((-2) * th / qs)
  rw [hder.deriv]
  ring

/-- The fine-grid estimate −(hs²/12)·n′(0) of the trapezoidal excess, divided by the sheet density ns·ls, equals hs²/(6·ls²). -/
theorem relative_trapezoidal_error_estimate (ls ns hs : ℝ) (hls : 0 < ls) (hns : 0 < ns) (hhs : 0 < hs) (hne : (1 + 0 / ls) ^ 2 ≠ 0) :
    (-hs ^ 2) / 12 * deriv (fun x ↦ ns / (1 + x / ls) ^ 2) 0 / (ns * ls) = hs ^ 2 / (6 * ls ^ 2) := by
  have hder : HasDerivAt (fun x ↦ ns / (1 + x / ls) ^ 2) _ 0 :=
    (hasDerivAt_const _ ns).fun_div ((((hasDerivAt_id' _).div_const ls).const_add 1).fun_pow 2) (by positivity)
  rw [hder.deriv]
  grind

/-- For positive y and A, the quadratic y²/A exceeds y²/(y² + A) by exactly y⁴/(A·(y² + A)). -/
theorem partial_fraction_term_remainder (y A : ℝ) (hy : 0 < y) (hA : 0 < A) :
    y ^ 2 / A - y ^ 2 / (y ^ 2 + A) = y ^ 4 / (A * (y ^ 2 + A)) := by
  field_simp
  ring

/-- With s = 1 + Ls/ls, the electron density at a distance x beyond the depth Ls has the form of the original profile, with surface density ns/s² and length s·ls. -/
theorem tail_density_is_rescaled_profile (x ls ns Ls : ℝ) (hx : 0 < x) (hls : 0 < ls) (hns : 0 < ns) (hLs : 0 < Ls) :
    ns / (1 + (Ls + x) / ls) ^ 2 = ns / (1 + Ls / ls) ^ 2 / (1 + x / ((1 + Ls / ls) * ls)) ^ 2 := by
  field_simp
  ring

end ClassicalInversionLayerSurfaceFieldDensity
